import Mathlib

/-!
# Critical inductance and ringing of a driven wire segment

A voltage source behind a resistance Rd drives a uniform wire with total series resistance Rw and total capacitance Cw, loaded by a capacitance Cl. All elements are linear and frequency-independent, and the return path has no impedance. The ratio of input to output voltage, expanded in the Laplace variable s, is cut off after s². Its coefficient of s is b1, and b20 is its coefficient of s² at zero wire inductance. The critical inductance, (b1²/4 − b20)/(Cw/2 + Cl), is the total wire inductance at which the two poles of this model coincide. The factors of Rd², Rd·Rw and Rw² in its numerator are ka, kb and kd. Above the critical inductance the poles are −al ± i·om, with decay rate al and angular frequency om, and t is the time after a unit input step.
-/

open Real

namespace CriticalInductanceAndRingingOfA

/-- The numerator of the critical inductance, b1²/4 − b20, is a quadratic form in the driver and wire resistances with coefficients ka, kb and kd. -/
theorem critical_inductance_numerator_expansion (Rw Cw Rd Cl b1 b20 ka kb kd : ℝ) (hRw : 0 < Rw) (hCw : 0 < Cw) (hRd : 0 < Rd)
    (hCl : 0 < Cl) (eb1 : b1 = Rd * (Cw + Cl) + Rw * (Cw / 2 + Cl))
    (eb20 : b20 = Rw ^ 2 * Cw ^ 2 / 24 + Rw ^ 2 * Cw * Cl / 6 + Rd * Rw * Cw * (Cw / 6 + Cl / 2))
    (eka : ka = (Cw + Cl) ^ 2 / 4) (ekb : kb = Cw ^ 2 / 12 + Cw * Cl / 4 + Cl ^ 2 / 2)
    (ekd : kd = Cw ^ 2 / 48 + Cw * Cl / 12 + Cl ^ 2 / 4) :
    b1 ^ 2 / 4 - b20 = ka * Rd ^ 2 + kb * Rd * Rw + kd * Rw ^ 2 := by
  subst ekd ekb eka eb20 eb1
  ring

/-- For a wire without resistance, the expression for the critical inductance reduces to Rd²(Cw + Cl)²/(2Cw + 4Cl). -/
theorem critical_inductance_of_resistanceless_wire (Cw Rd Cl : ℝ) (hCw : 0 < Cw) (hRd : 0 < Rd) (hCl : 0 < Cl) :
    ((Rd * (Cw + Cl) + 0 * (Cw / 2 + Cl)) ^ 2 / 4 - (0 ^ 2 * Cw ^ 2 / 24 + 0 ^ 2 * Cw * Cl / 6 + Rd * 0 * Cw * (Cw / 6 + Cl / 2))) / (Cw / 2 + Cl) = Rd ^ 2 * (Cw + Cl) ^ 2 / (2 * Cw + 4 * Cl) := by
  field_simp
  ring

/-- With zero driver resistance and zero load capacitance, the expression for the critical inductance reduces to Rw²Cw/24. -/
theorem critical_inductance_with_ideal_driver_and_no_load (Rw Cw : ℝ) (hRw : 0 < Rw) (hCw : 0 < Cw) (hne : Cw / 2 + 0 ≠ 0) :
    ((0 * (Cw + 0) + Rw * (Cw / 2 + 0)) ^ 2 / 4 - (Rw ^ 2 * Cw ^ 2 / 24 + Rw ^ 2 * Cw * 0 / 6 + 0 * Rw * Cw * (Cw / 6 + 0 / 2))) / (Cw / 2 + 0) = Rw ^ 2 * Cw / 24 := by
  field_simp
  ring

/-- The time derivative of the output 1 − e^(−al·t)(cos(om·t) + (al/om) sin(om·t)) is ((al² + om²)/om) e^(−al·t) sin(om·t). -/
theorem slope_of_ringing_step_response (t al om : ℝ) (ht : 0 < t) (hal : 0 < al) (hom : 0 < om) :
    deriv (fun t ↦ 1 - exp ((-al) * t) * (cos (om * t) + al / om * sin (om * t))) t = (al ^ 2 + om ^ 2) / om * exp ((-al) * t) * sin (om * t) := by
  have hder : HasDerivAt (fun t ↦ 1 - exp ((-al) * t) * (cos (om * t) + al / om * sin (om * t))) _ t :=
    (((hasDerivAt_id' _).const_mul (-al)).exp.fun_mul (((hasDerivAt_id' _).const_mul om).cos.fun_add (((hasDerivAt_id' _).const_mul om).sin.const_mul (al / om)))).const_sub 1
  rw [hder.deriv]
  field_simp
  ring

end CriticalInductanceAndRingingOfA
